import Mathlib

/-!
# Dipole moment and orbital response in a two-centre MP2 model of CO

The four π electrons of CO occupy four equivalent two-centre channels (two directions, two spins) with zero differential overlap. Cores +e (C) and +3e (O) lie a distance R apart. Each occupied orbital is sin(th) χ_C + cos(th) χ_O; cs = cos(2·th), sn = sin(2·th). Here dl is half the one-electron energy difference, carbon minus oxygen, and −bt is the hopping element; vv and uu are half the sum and half the difference of the on-site and inter-site repulsions. The common double-excitation amplitude is tt. The model's Fock elements and MP2 functional L (reference energy plus Hylleraas functional) are taken as given. A field ℰ pointing from C to O lowers dl by eℰR/2 and adds −eRℰ to L. The unrelaxed density's dipole moment divided by eR is mured; Amod is the coefficient of z in the Z-vector equation of ordinary MP2.
-/

open Real

namespace DipoleMomentAndOrbitalResponseIn

/-- At fixed orbital angle th and amplitude tt, the quantity 1 + ½ ∂L/∂dl, which is −∂L/∂ℰ in units of eR, equals the reduced dipole moment of the unrelaxed density, mured = 1 − 2·cs·(1 − 6·tt²). -/
theorem functional_derivative_gives_unrelaxed_dipole (th tt dl bt uu vv cs mured : ℝ) (hdl : 0 < dl) (hbt : 0 < bt) (huu : 0 < uu)
    (hvv : 0 < vv) (ecs : cs = cos (2 * th)) (emured : mured = 1 - 2 * cs * (1 - 6 * tt ^ 2)) :
    1 + deriv (fun dl ↦ (-4) * (dl * cos (2 * th) + bt * sin (2 * th)) + 6 * (vv + uu * (cos (2 * th)) ^ 2) + 12 * uu * (sin (2 * th)) ^ 2 * tt + 12 * (2 * (dl * cos (2 * th) + bt * sin (2 * th)) + vv - uu - 6 * uu * (cos (2 * th)) ^ 2) * tt ^ 2) dl / 2 = mured := by
  subst emured ecs
  have hder : HasDerivAt (fun dl ↦ (-4) * (dl * cos (2 * th) + bt * sin (2 * th)) + 6 * (vv + uu * (cos (2 * th)) ^ 2) + 12 * uu * (sin (2 * th)) ^ 2 * tt + 12 * (2 * (dl * cos (2 * th) + bt * sin (2 * th)) + vv - uu - 6 * uu * (cos (2 * th)) ^ 2) * tt ^ 2) _ dl :=
    ((((((hasDerivAt_id' _).mul_const (cos (2 * th))).add_const (bt * sin (2 * th))).const_mul (-4)).add_const (6 * (vv + uu * (cos (2 * th)) ^ 2))).add_const (12 * uu * (sin (2 * th)) ^ 2 * tt)).fun_add (((((((((hasDerivAt_id' _).mul_const (cos (2 * th))).add_const (bt * sin (2 * th))).const_mul 2).add_const vv).sub_const uu).sub_const (6 * uu * (cos (2 * th)) ^ 2)).const_mul 12).mul_const (tt ^ 2))
  rw [hder.deriv]
  ring

/-- The derivative of the virtual–occupied Fock element f_ai = dl·sin(2·th) − bt·cos(2·th) − 3·uu·sin(2·th)·cos(2·th) with respect to the orbital angle th is the Z-vector coefficient Amod = 2(dl·cs + bt·sn) − 6·uu·(cs² − sn²). -/
theorem mixed_fock_element_angle_derivative (th dl bt uu cs sn Amod : ℝ) (hdl : 0 < dl) (hbt : 0 < bt) (huu : 0 < uu)
    (ecs : cs = cos (2 * th)) (esn : sn = sin (2 * th))
    (eAmod : Amod = 2 * (dl * cs + bt * sn) - 6 * uu * (cs ^ 2 - sn ^ 2)) :
    deriv (fun th ↦ dl * sin (2 * th) - bt * cos (2 * th) - 3 * uu * sin (2 * th) * cos (2 * th)) th = Amod := by
  subst eAmod esn ecs
  have hder : HasDerivAt (fun th ↦ dl * sin (2 * th) - bt * cos (2 * th) - 3 * uu * sin (2 * th) * cos (2 * th)) _ th :=
    ((((hasDerivAt_id' _).const_mul 2).sin.const_mul dl).fun_sub (((hasDerivAt_id' _).const_mul 2).cos.const_mul bt)).fun_sub ((((hasDerivAt_id' _).const_mul 2).sin.const_mul (3 * uu)).fun_mul ((hasDerivAt_id' _).const_mul 2).cos)
  rw [hder.deriv]
  ring

end DipoleMomentAndOrbitalResponseIn
